import Mathlib

/-!
# Precession and heat conduction of a molecular gas in a magnetic field

In a gas of rotating molecules, a temperature gradient creates a polarisation that joins molecular velocity and angular momentum J. It decays with the time τ. A magnetic field along +z turns J at the angular frequency ω > 0 (positive rotational g factor), clockwise seen from +z.

The number x = ωτ is the precession parameter, and u is the time divided by τ. The x and y components of J are ax and ay at u = 0, and jx and jy at u.

To lowest order in the coupling strength Ψ, the model gives the relative change of thermal conductivity due to the field as −2Ψx²/(1 + x²) parallel to the field and −Ψ[x²/(1 + x²) + 8x²/(1 + 4x²)] perpendicular to it.
-/

open Real

namespace PrecessionAndHeatConductionOfA

/-- For the rotating angular momentum, the derivative of its x component with respect to the reduced time u is x times its y component jy. -/
theorem deriv_angular_momentum_x_component (u x ax ay jy : ℝ) (hu : 0 < u) (hx : 0 < x)
    (ejy : jy = (-ax) * sin (x * u) + ay * cos (x * u)) :
    deriv (fun u ↦ ax * cos (x * u) + ay * sin (x * u)) u = x * jy := by
  subst ejy
  have hder : HasDerivAt (fun u ↦ ax * cos (x * u) + ay * sin (x * u)) _ u :=
    (((hasDerivAt_id' _).const_mul x).cos.const_mul ax).fun_add (((hasDerivAt_id' _).const_mul x).sin.const_mul ay)
  rw [hder.deriv]
  ring

/-- For the rotating angular momentum, the derivative of its y component with respect to the reduced time u is −x times its x component jx. -/
theorem deriv_angular_momentum_y_component (u x ax ay jx : ℝ) (hu : 0 < u) (hx : 0 < x)
    (ejx : jx = ax * cos (x * u) + ay * sin (x * u)) :
    deriv (fun u ↦ (-ax) * sin (x * u) + ay * cos (x * u)) u = (-x) * jx := by
  subst ejx
  have hder : HasDerivAt (fun u ↦ (-ax) * sin (x * u) + ay * cos (x * u)) _ u :=
    (((hasDerivAt_id' _).const_mul x).sin.const_mul (-ax)).fun_add (((hasDerivAt_id' _).const_mul x).cos.const_mul ay)
  rw [hder.deriv]
  ring

/-- The model's expression for the perpendicular conductivity change, divided by that for the parallel change, equals 3/2 + 3/(1 + 4x²). The common factor −Ψ is already cancelled. -/
theorem perpendicular_to_parallel_conductivity_change_ratio (x : ℝ) (hx : 0 < x) :
    (x ^ 2 / (1 + x ^ 2) + 8 * x ^ 2 / (1 + 4 * x ^ 2)) / (2 * x ^ 2 / (1 + x ^ 2)) = 3 / 2 + 3 / (1 + 4 * x ^ 2) := by
  field_simp
  ring

end PrecessionAndHeatConductionOfA
